import Mathlib

/-!
# Exponential moments of threshold-voltage shifts in ageing transistors

Bias-temperature stress leaves a pMOS transistor with a Poisson-distributed number of charged defects, with mean m. Each defect adds an independent, exponentially distributed step with mean b (a voltage) to the magnitude of the threshold-voltage shift. The logarithm of the exponential moment of the total shift X, ln E[exp(t·X)], is then m·b·t/(1 − b·t) for 0 ≤ t < 1/b, where t is an inverse voltage.

For comparison, the shift is also described by a normal distribution with standard deviation g. Here d is the guard band minus the mean shift, taken as positive. Markov's inequality bounds the probability that the normal shift exceeds the guard band by the exponential of −t·d + g²·t²/2, for t > 0.
-/

open Real

namespace ExponentialMomentsOfThresholdVoltageShifts

/-- The derivative of the logarithm of the exponential moment, m·b·t/(1 − b·t), with respect to t at t = 0 is m·b, the mean number of defects times the mean step. -/
theorem deriv_log_exponential_moment_at_zero (m b : ℝ) (hm : 0 < m) (hb : 0 < b) (hne : 1 - b * 0 ≠ 0) :
    deriv (fun t ↦ m * b * t / (1 - b * t)) 0 = m * b := by
  have hder : HasDerivAt (fun t ↦ m * b * t / (1 - b * t)) _ 0 :=
    ((hasDerivAt_id' _).const_mul (m * b)).fun_div (((hasDerivAt_id' _).const_mul b).const_sub 1) (by positivity)
  rw [hder.deriv]
  ring

/-- At t = d/g², the exponent −t·d + g²·t²/2 of the bound for the normal distribution equals −d²/(2·g²). -/
theorem normal_tail_exponent_at_chosen_t (g d : ℝ) (hg : 0 < g) (hd : 0 < d) :
    (-(d / g ^ 2)) * d + g ^ 2 * (d / g ^ 2) ^ 2 / 2 = (-d ^ 2) / (2 * g ^ 2) := by
  field_simp
  ring

end ExponentialMomentsOfThresholdVoltageShifts
